import Mathlib

/-!
# Field charging of a dielectric sphere by ions

A solid dielectric sphere of radius a and relative permittivity kr rests in a gas of relative permittivity 1. Far away the field is uniform, with magnitude Ef along +z. The distance from the centre is r, and th is the polar angle from +z.

Positive ions of charge el and mobility bm drift along the field and stay on the sphere, where their charge spreads uniformly. Their number density far upstream is nn. Diffusion and the ions' space charge are neglected, and the ion flow is taken as steady at each particle charge. The vacuum permittivity is ep, and qsat is the saturation charge, at which the field no longer drives ions onto the sphere. The sphere is uncharged at time t = 0, and T = 4·ep/(el·nn·bm) is the charging time.
-/

open Real

namespace FieldChargingOfADielectricSphere

/-- For the uncharged sphere, the outside and inside potentials agree at the surface r = a. -/
theorem potential_continuous_at_sphere_surface (a Ef kr th : ℝ) (ha : 0 < a) (hEf : 0 < Ef) (hkr : 0 < kr) (hth : 0 < th) :
    (-Ef) * a * cos th + (kr - 1) / (kr + 2) * Ef * a ^ 3 * cos th / a ^ 2 = (-3) * Ef / (kr + 2) * a * cos th := by
  field_simp
  ring

/-- At the surface of the uncharged sphere, the radial derivative of the outside potential equals kr times that of the inside potential. The normal component of the displacement is therefore continuous. -/
theorem normal_displacement_continuous_at_sphere_surface (a Ef kr th : ℝ) (ha : 0 < a) (hEf : 0 < Ef) (hkr : 0 < kr) (hth : 0 < th) :
    deriv (fun r ↦ (-Ef) * r * cos th + (kr - 1) / (kr + 2) * Ef * a ^ 3 * cos th / r ^ 2) a = kr * deriv (fun r ↦ (-3) * Ef / (kr + 2) * r * cos th) a := by
  have hder1 : HasDerivAt (fun r ↦ (-Ef) * r * cos th + (kr - 1) / (kr + 2) * Ef * a ^ 3 * cos th / r ^ 2) _ a :=
    (((hasDerivAt_id' _).const_mul (-Ef)).mul_const (cos th)).fun_add ((hasDerivAt_const _ ((kr - 1) / (kr + 2) * Ef * a ^ 3 * cos th)).fun_div ((hasDerivAt_id' _).fun_pow 2) (by positivity))
  have hder2 : HasDerivAt (fun r ↦ (-3) * Ef / (kr + 2) * r * cos th) _ a :=
    ((hasDerivAt_id' _).const_mul ((-3) * Ef / (kr + 2))).mul_const (cos th)
  rw [hder1.deriv, hder2.deriv]
  field_simp
  ring

/-- The radial field just outside the surface of the uncharged sphere, the negative radial derivative of the outside potential, is 3·kr/(kr + 2) · Ef · cos th. -/
theorem radial_field_just_outside_uncharged_sphere (a Ef kr th : ℝ) (ha : 0 < a) (hEf : 0 < Ef) (hkr : 0 < kr) (hth : 0 < th) :
    -deriv (fun r ↦ (-Ef) * r * cos th + (kr - 1) / (kr + 2) * Ef * a ^ 3 * cos th / r ^ 2) a = 3 * kr / (kr + 2) * Ef * cos th := by
  have hder : HasDerivAt (fun r ↦ (-Ef) * r * cos th + (kr - 1) / (kr + 2) * Ef * a ^ 3 * cos th / r ^ 2) _ a :=
    (((hasDerivAt_id' _).const_mul (-Ef)).mul_const (cos th)).fun_add ((hasDerivAt_const _ ((kr - 1) / (kr + 2) * Ef * a ^ 3 * cos th)).fun_div ((hasDerivAt_id' _).fun_pow 2) (by positivity))
  rw [hder.deriv]
  field_simp
  ring

/-- The ion current onto the uncharged sphere, divided by the saturation charge, equals el·nn·bm/(4·ep). -/
theorem initial_current_div_saturation_charge (a Ef kr ep el nn bm qsat : ℝ) (ha : 0 < a) (hEf : 0 < Ef) (hkr : 0 < kr) (hep : 0 < ep)
    (hel : 0 < el) (hnn : 0 < nn) (hbm : 0 < bm)
    (eqsat : qsat = 12 * π * ep * a ^ 2 * Ef * kr / (kr + 2)) :
    el * nn * bm * π * a ^ 2 * 3 * kr / (kr + 2) * Ef / qsat = el * nn * bm / (4 * ep) := by
  subst eqsat
  field_simp
  ring

/-- The charged fraction s = t/(t + T) satisfies the charging equation ds/dt = (1 − s)²/T. -/
theorem charged_fraction_satisfies_charging_equation (t T : ℝ) (ht : 0 < t) (hT : 0 < T) :
    deriv (fun t ↦ t / (t + T)) t = (1 - t / (t + T)) ^ 2 / T := by
  have hder : HasDerivAt (fun t ↦ t / (t + T)) _ t :=
    (hasDerivAt_id' _).fun_div ((hasDerivAt_id' _).add_const T) (by positivity)
  rw [hder.deriv]
  field_simp
  ring

end FieldChargingOfADielectricSphere
